import Mathlib

/-!
# Trapped electrons and the resistance of an n-type drift layer

An n-type drift layer carries a mobile electron sheet of constant mobility μ. Each trapped electron removes one mobile electron at the same place, and the bias is small enough for linear response.

In the first theorem the trapping is uniform: x is the full length of the layer, k = qμW with q the elementary charge and W the layer width, N is the mobile sheet density without trapping, and n is the trapped sheet density. The resistance is x/(k(N − n)) with trapping and R₀ = x/(kN) without.

For non-uniform trapping, the resistance is proportional to the integral of the reciprocal mobile density along the layer. In the second theorem D is the untrapped sheet density minus the mean trapped density, and u is the local trapped density minus its mean, so D − u is the local mobile density.
-/

open Real

namespace TrappedElectronsAndTheResistanceOf

/-- For positive k, N, n and x with n ≠ N, the resistance with uniform trapping, x/(k(N − n)), minus the resistance without trapping, R₀ = x/(kN), equals R₀·n/(N − n). -/
theorem uniform_trapping_resistance_increase (k N n x : ℝ) (hk : 0 < k) (hN : 0 < N) (hn : 0 < n) (hx : 0 < x) (hne : k * (N - n) ≠ 0)
    (hne1 : N - n ≠ 0) :
    x / (k * (N - n)) - x / (k * N) = x / (k * N) * n / (N - n) := by
  field_simp
  ring

/-- For a positive mean mobile density D and a positive local excess u ≠ D of trapped density, the reciprocal local mobile density 1/(D − u) equals 1/D + u/D² + u²/D³ plus the exact remainder u³/(D³(D − u)). -/
theorem reciprocal_mobile_density_expansion_with_remainder (D u : ℝ) (hD : 0 < D) (hu : 0 < u) (hne : D - u ≠ 0) (hne1 : D ^ 3 * (D - u) ≠ 0) :
    1 / (D - u) = 1 / D + u / D ^ 2 + u ^ 2 / D ^ 3 + u ^ 3 / (D ^ 3 * (D - u)) := by
  field_simp
  ring

end TrappedElectronsAndTheResistanceOf
